import Mathlib

/-!
# Shielding of a channel crack in a dielectric film by intact metal lines

A channel crack spans a dielectric film of thickness hs, bridged by finely spaced rigid–plastic metal lines with area fraction fs and bridging stress Ys. Dielectric, metal and substrate share the plane-strain modulus Es = E/(1−ν²). Before cracking, dielectric and metal carry stresses sds and sms; the net crack-opening pressure is p = (1−fs)·sds+fs·sms−fs·Ys. An edge dislocation with Burgers vector b at depth t produces the normal stress Es·b·k/(4π) at depth z on the crack plane.

Taken as given: the tip energy release rate is Zs·hs·p²/Es, with Zs the unbridged channelling coefficient, and the mouth opening is c·p·hs/Es, where c² = 32π·Zs/(π²−4). At threshold the rate equals (1−fs)·Gs, with Gs the dielectric's fracture energy. For rs = 1+(Ys−sms)/sds and rs·fs < 1, the rate per dielectric area, relative to a film without lines, is R = (1−rs·fs)²/(1−fs).
-/

open Real

namespace ShieldingOfAChannelCrackIn

/-- For distinct positive depths z and t, the four terms of the half-plane dislocation kernel k sum to 8zt²/((z−t)(z+t)³). -/
theorem dislocation_kernel_as_single_fraction (z t : ℝ) (hz : 0 < z) (ht : 0 < t) (hne : z - t ≠ 0) (hne1 : (z - t) * (z + t) ^ 3 ≠ 0) :
    1 / (z - t) - 1 / (z + t) - 2 * t / (z + t) ^ 2 + 4 * t ^ 2 / (z + t) ^ 3 = 8 * z * t ^ 2 / ((z - t) * (z + t) ^ 3) := by
  field_simp
  ring

/-- Inserting the threshold value p² = (1−fs)·Gs·Es/(Zs·hs) into the squared mouth opening c²·p²·hs²/Es² gives 32π(1−fs)·Gs·hs/((π²−4)·Es), in which Zs has cancelled. -/
theorem squared_mouth_opening_at_threshold (Es hs Zs Gs fs : ℝ) (hEs : 0 < Es) (hhs : 0 < hs) (hZs : 0 < Zs) (hGs : 0 < Gs)
    (hfs : 0 < fs) (hne : π ^ 2 - 4 ≠ 0) (hne1 : (π ^ 2 - 4) * Es ≠ 0) :
    16 * 2 * π * Zs / (π ^ 2 - 4) * ((1 - fs) * Gs * Es / (Zs * hs)) * hs ^ 2 / Es ^ 2 = 16 * 2 * π * (1 - fs) * Gs * hs / ((π ^ 2 - 4) * Es) := by
  field_simp

/-- The net pressure, which is the mean stress before cracking minus the closing traction fs·Ys, equals sds·(1 − rs·fs) with rs = 1 + (Ys−sms)/sds. -/
theorem net_pressure_factors_through_dielectric_stress (Ys sds sms fs : ℝ) (hYs : 0 < Ys) (hsds : 0 < sds) (hsms : 0 < sms) (hfs : 0 < fs) :
    (1 - fs) * sds + fs * sms - fs * Ys = sds * (1 - (1 + (Ys - sms) / sds) * fs) := by
  field_simp
  ring

/-- At fixed rs and for fs ≠ 1, the derivative of the relative rate R = (1−rs·fs)²/(1−fs) with respect to the metal fraction fs is (1−rs·fs)(1−2·rs+rs·fs)/(1−fs)². -/
theorem deriv_relative_release_rate_wrt_metal_fraction (rs fs : ℝ) (hrs : 0 < rs) (hfs : 0 < fs) (hne : 1 - fs ≠ 0) (hne1 : (1 - fs) ^ 2 ≠ 0) :
    deriv (fun fs ↦ (1 - rs * fs) ^ 2 / (1 - fs)) fs = (1 - rs * fs) * (1 - 2 * rs + rs * fs) / (1 - fs) ^ 2 := by
  have hder : HasDerivAt (fun fs ↦ (1 - rs * fs) ^ 2 / (1 - fs)) _ fs :=
    ((((hasDerivAt_id' _).const_mul rs).const_sub 1).fun_pow 2).fun_div ((hasDerivAt_id' _).const_sub 1) hne
  rw [hder.deriv]
  ring

end ShieldingOfAChannelCrackIn
